import Mathlib

/-!
# Hole hopping in a capacitor oxide: displacement and hop-number identities

Holes in the oxide of a metal–SiO₂–silicon capacitor hop toward the silicon and leave the oxide there. L is the oxide thickness, and d is the displacement a hole would have at a given time if the oxide continued beyond the silicon boundary.

The waiting times between hops are independent, the first starting at time zero, and share one probability density with Laplace transform ψ̃ = 1/(1 + z). Here z = (sτ)^a, where s > 0 is the Laplace variable, τ is the time scale of the waiting times and 0 < a < 1. Let N be the number of hops a hole would make up to time t in the continued oxide. The Laplace transform of the mean of N², multiplied by s, is ψ̃(1 + ψ̃)/(1 − ψ̃)².
-/

open Real

namespace HoleHoppingInACapacitorOxide

/-- For a displacement d and an oxide thickness L, the difference between d⁴/(4L²) and d² − L² is the square of d²/(2L) − L. -/
theorem quartic_term_sub_squared_displacement_excess_eq_square (d L : ℝ) (hd : 0 < d) (hL : 0 < L) :
    d ^ 4 / (4 * L ^ 2) - (d ^ 2 - L ^ 2) = (d ^ 2 / (2 * L) - L) ^ 2 := by
  field_simp
  ring

/-- For the waiting-time transform ψ̃ = 1/(1 + z), s times the Laplace transform of the mean square number of hops in the continued oxide, written as ψ̃(1 + ψ̃)/(1 − ψ̃)², equals 2/z² + 1/z. -/
theorem s_mul_transform_mean_square_hops_eq_inverse_powers (z : ℝ) (hz : 0 < z) (hne : (1 - 1 / (1 + z)) ^ 2 ≠ 0) :
    1 / (1 + z) * (1 + 1 / (1 + z)) / (1 - 1 / (1 + z)) ^ 2 = 2 / z ^ 2 + 1 / z := by
  grind

end HoleHoppingInACapacitorOxide
